import Mathlib

/-!
# Landau theory of the electrocaloric effect: Curie–Weiss susceptibility and adiabatic quartic coefficient

A uniform, single-domain ferroelectric at constant stress has a continuous transition at temperature Tc. Its free energy per unit volume contains the polarisation terms (a/2)(T − Tc)p² + (b/4)p⁴ − Ef·p, where p is the polarisation, T the temperature and Ef the electric field along p. The coefficients a and b are positive and independent of temperature. In terms of the Curie constant Cw and the vacuum permittivity ep, a = 1/(ep·Cw). The constant cc is the background heat capacity per unit volume, without the contribution of the polarisation.

In an adiabatic field change at constant entropy, the crystal starts below Tc at temperature Ti in zero field, with spontaneous polarisation Pn, where Pn² = a(Tc − Ti)/b. It ends with polarisation P. The temperature rise is taken to first order in P² − Pn², as Ti·a/(2cc)·(P² − Pn²).
-/

open Real

namespace LandauTheoryOfTheElectrocaloricEffect

/-- For the linear polarisation Ef/(a(T − Tc)) with a = 1/(ep·Cw), the derivative with respect to the field Ef, divided by ep, is the Curie–Weiss susceptibility Cw/(T − Tc). -/
theorem curie_weiss_susceptibility_from_linear_polarisation (T Tc Ef Cw ep : ℝ) (hT : 0 < T) (hTc : 0 < Tc) (hEf : 0 < Ef) (hCw : 0 < Cw)
    (hep : 0 < ep) (hne : (T - Tc) / (ep * Cw) ≠ 0) (hne1 : T - Tc ≠ 0) :
    deriv (fun Ef ↦ Ef / ((T - Tc) / (ep * Cw))) Ef / ep = Cw / (T - Tc) := by
  have hder : HasDerivAt (fun Ef ↦ Ef / ((T - Tc) / (ep * Cw))) _ Ef :=
    (hasDerivAt_id' _).div_const ((T - Tc) / (ep * Cw))
  rw [hder.deriv]
  field_simp

/-- The product of b and the expression cc + a²T/(2b) for the zero-field heat capacity at constant field below Tc equals the product of cc and the adiabatic quartic coefficient b + a²T/(2cc). -/
theorem quartic_coefficient_mul_constant_field_heat_capacity (a b cc T : ℝ) (ha : 0 < a) (hb : 0 < b) (hcc : 0 < cc) (hT : 0 < T) :
    b * (cc + a ^ 2 * T / (2 * b)) = cc * (b + a ^ 2 * T / (2 * cc)) := by
  field_simp

end LandauTheoryOfTheElectrocaloricEffect
